import Mathlib

/-!
# Two-way electron traffic through a trap in a tunnel junction

A trap in the oxide of an Al/AlOx/Al junction has one nondegenerate level at energy E. Electrons tunnel elastically and sequentially between it and two electrodes at temperature T, with Fermi levels μ1 and μ2 = μ1 − qV, where q > 0 is the elementary charge and V the bias. The electrode occupations at E are the Fermi functions f1 and f2, and the mean current from 1 to 2, counted in the direction of electron flow, is proportional to f1 − f2.

In the theorems, ea = e^(−(μ1 − E)/kT) and eb = e^(−(E − μ2)/kT). The factor s multiplies both: s = 1 gives the actual occupations, s = 0 the one-way limit f1 = 1, f2 = 0. Further, w = (E − μ2)/kT, and v = qV/kT is the reduced bias, varied at fixed w.
-/

open Real

namespace TwoWayElectronTrafficThroughA

/-- The derivative of the occupation difference f1 − f2 with respect to the scaling factor s, taken at the one-way limit s = 0, is −(e^(−(μ1 − E)/kT) + e^(−(E − μ2)/kT)). -/
theorem deriv_occupation_difference_at_one_way_limit (ea eb : ℝ) (hea : 0 < ea) (heb : 0 < eb) (hne : 1 + 0 * ea ≠ 0) (hne1 : 1 + 0 * eb ≠ 0) :
    deriv (fun s ↦ 1 / (1 + s * ea) - s * eb / (1 + s * eb)) 0 = -(ea + eb) := by
  have hder : HasDerivAt (fun s ↦ 1 / (1 + s * ea) - s * eb / (1 + s * eb)) _ 0 :=
    ((hasDerivAt_const _ 1).fun_div (((hasDerivAt_id' _).mul_const ea).const_add 1) (by positivity)).fun_sub (((hasDerivAt_id' _).mul_const eb).fun_div (((hasDerivAt_id' _).mul_const eb).const_add 1) (by positivity))
  rw [hder.deriv]
  ring

/-- At zero bias, the two-way traffic factor f1(1 − f2) + f2(1 − f1), written as f1 + f2 − 2f1f2, equals twice the derivative of f1 with respect to the reduced bias qV/kT at fixed E − μ2. -/
theorem zero_bias_two_way_traffic_eq_two_mul_deriv_occupation (w : ℝ) :
    1 / (1 + exp (w - 0)) + 1 / (1 + exp w) - 2 * (1 / (1 + exp (w - 0))) * (1 / (1 + exp w)) = 2 * deriv (fun v ↦ 1 / (1 + exp (w - v))) 0 := by
  have hder : HasDerivAt (fun v ↦ 1 / (1 + exp (w - v))) _ 0 :=
    (hasDerivAt_const _ 1).fun_div (((hasDerivAt_id' _).const_sub w).exp.const_add 1) (by positivity)
  rw [hder.deriv]
  field_simp
  ring

end TwoWayElectronTrafficThroughA
